import Mathlib

/-!
# Top-to-bottom etch uniformity in a deep narrow slot

Hot phosphoric acid etches nitride sideways from both walls of a thin slot (depth HH, fixed width w) in an oxide/nitride stack. One reactant diffuses with coefficient DD and is consumed at nitride faces (wall fraction f) with first-order surface rate constant kk. The mouth concentration c₀ is fixed, the floor is inert, and the walls act as a volume sink with rate constant kap = 2f·kk/w. With uu = depth/HH and Thiele modulus ph = HH·√(kap/DD), the steady concentration divided by c₀ is θ = cosh(ph(1 − uu))/cosh(ph). The bottom-to-top etch-rate ratio is U = 1/cosh(ph).

An etched pocket has sideways depth LL and concentration cb at its opening. Including the pockets' diffusion resistance, the rate ratio is at most (1 + ee)/cosh(ph/√(1 + ee)), where ee = kk·L₀/DD and L₀ is the top pocket's sideways depth.
-/

open Real

namespace TopToBottomEtchUniformityIn

/-- At the mouth, uu = 0, the steady profile θ equals 1, so the concentration there is c₀. -/
theorem profile_eq_one_at_mouth (ph : ℝ) (hph : 0 < ph) :
    cosh (ph * (1 - 0)) / cosh ph = 1 := by
  field_simp
  ring

/-- The slope dθ/duu of the steady profile vanishes at the floor, uu = 1. This is written as 1 + dθ/duu = 1. -/
theorem profile_slope_zero_at_floor (ph : ℝ) (hph : 0 < ph) :
    1 + deriv (fun uu ↦ cosh (ph * (1 - uu)) / cosh ph) 1 = 1 := by
  have hder : HasDerivAt (fun uu ↦ cosh (ph * (1 - uu)) / cosh ph) _ 1 :=
    (((hasDerivAt_id' _).const_sub 1).const_mul ph).cosh.div_const (cosh ph)
  rw [hder.deriv]
  norm_num

/-- The dimensionless diffusion flux entering the mouth, −dθ/duu at uu = 0, equals ph·tanh(ph). -/
theorem dimensionless_flux_at_mouth (ph : ℝ) (hph : 0 < ph) :
    -deriv (fun uu ↦ cosh (ph * (1 - uu)) / cosh ph) 0 = ph * tanh ph := by
  have hder : HasDerivAt (fun uu ↦ cosh (ph * (1 - uu)) / cosh ph) _ 0 :=
    (((hasDerivAt_id' _).const_sub 1).const_mul ph).cosh.div_const (cosh ph)
  rw [hder.deriv]
  simp only [Real.sinh_eq, Real.cosh_eq, Real.tanh_eq_sinh_div_cosh]
  field_simp
  ring

/-- Minus the derivative of U = 1/cosh(ph) with respect to the sink rate constant kap, with ph = HH·√(kap/DD), equals U times (HH²/(2·DD))·tanh(ph)/ph. This factor is the expression for the start-up lag time. -/
theorem neg_deriv_rate_ratio_eq_lag_time_mul_ratio (HH DD kap : ℝ) (hHH : 0 < HH) (hDD : 0 < DD) (hkap : 0 < kap) :
    -deriv (fun kap ↦ 1 / cosh (HH * √(kap / DD))) kap = HH ^ 2 / (2 * DD) * tanh (HH * √(kap / DD)) / (HH * √(kap / DD)) / cosh (HH * √(kap / DD)) := by
  have hder : HasDerivAt (fun kap ↦ 1 / cosh (HH * √(kap / DD))) _ kap :=
    (hasDerivAt_const _ 1).fun_div ((((hasDerivAt_id' _).div_const DD).sqrt (by positivity)).const_mul HH).cosh (by positivity)
  rw [hder.deriv]
  simp only [Real.sinh_eq, Real.cosh_eq, Real.tanh_eq_sinh_div_cosh]
  field_simp
  ring

/-- With the concentration cb/(1 + kk·LL/DD) at the nitride face, the steady diffusion flux along a pocket of depth LL equals the first-order reaction flux at the face. -/
theorem pocket_diffusion_flux_eq_reaction_flux (DD kk cb LL : ℝ) (hDD : 0 < DD) (hkk : 0 < kk) (hcb : 0 < cb) (hLL : 0 < LL) :
    DD * (cb - cb / (1 + kk * LL / DD)) / LL = kk * cb / (1 + kk * LL / DD) := by
  field_simp
  ring

/-- The upper bound (1 + ee)/cosh(ph/√(1 + ee)) divided by U has the derivative 1 + (ph/2)·tanh(ph) with respect to the pocket parameter ee at ee = 0. -/
theorem pocket_bound_first_order_coefficient (ph : ℝ) (hph : 0 < ph) (hne : √(1 + 0) ≠ 0) :
    deriv (fun ee ↦ (1 + ee) * cosh ph / cosh (ph / √(1 + ee))) 0 = 1 + ph * tanh ph / 2 := by
  have hder : HasDerivAt (fun ee ↦ (1 + ee) * cosh ph / cosh (ph / √(1 + ee))) _ 0 :=
    (((hasDerivAt_id' _).const_add 1).mul_const (cosh ph)).fun_div ((hasDerivAt_const _ ph).fun_div (((hasDerivAt_id' _).const_add 1).sqrt (by positivity)) (by positivity)).cosh (by positivity)
  rw [hder.deriv]
  simp only [Real.sinh_eq, Real.cosh_eq, Real.tanh_eq_sinh_div_cosh]
  field_simp
  ring

end TopToBottomEtchUniformityIn
